import Mathlib

/-!
# Fringe Zernike polynomials and the path error of defocus at high numerical aperture

A lens free of aberration that obeys the sine condition forms an image in a homogeneous medium, and the image plane is displaced along the axis from the nominal focus. The resulting path error depends on the cosine of the ray angle and is expanded in rotationally symmetric fringe Zernike polynomials. Here u is the square of the pupil radius, which is 1 at the pupil edge, and w is the cosine of the angle between the marginal ray and the axis in the image medium. The polynomials are 1 for piston, 2u − 1 for Z₄, 6u² − 6u + 1 for Z₉ and 20u³ − 30u² + 12u − 1 for Z₁₆.
-/

open Real

namespace FringeZernikePolynomialsAndThePath

/-- The fourth power of the pupil radius, u², is the sum of 1/6 of the Z₉ polynomial, 1/2 of the Z₄ polynomial and a piston of 1/3. -/
theorem fourth_power_of_pupil_radius_in_fringe_zernikes (u : ℝ) (hu : 0 < u) :
    (6 * u ^ 2 - 6 * u + 1) / 6 + (2 * u - 1) / 2 + 1 / 3 = u ^ 2 := by
  ring

/-- The Z₉ polynomial multiplied by the squared pupil radius u is a combination of the Z₁₆, Z₉ and Z₄ polynomials with the weights 3/10, 5/10 and 2/10. -/
theorem squared_pupil_radius_times_z9_polynomial (u : ℝ) (hu : 0 < u) :
    u * (6 * u ^ 2 - 6 * u + 1) = (3 * (20 * u ^ 3 - 30 * u ^ 2 + 12 * u - 1) + 5 * (6 * u ^ 2 - 6 * u + 1) + 2 * (2 * u - 1)) / 10 := by
  ring

/-- The sixth power of the pupil radius, u³, is the sum of 1/20 of the Z₁₆ polynomial, 1/4 of the Z₉ polynomial, 9/20 of the Z₄ polynomial and a piston of 1/4. -/
theorem sixth_power_of_pupil_radius_in_fringe_zernikes (u : ℝ) (hu : 0 < u) :
    (20 * u ^ 3 - 30 * u ^ 2 + 12 * u - 1) / 20 + (6 * u ^ 2 - 6 * u + 1) / 4 + 9 * (2 * u - 1) / 20 + 1 / 4 = u ^ 3 := by
  ring

/-- The squared cosine of the ray angle, 1 − (1 − w²)u, equals ((1 + w)/2)² times the quadratic 1 − 2tx + t² of the Legendre generating function, with t = (1 − w)/(1 + w) and x = 2u − 1. -/
theorem squared_ray_cosine_in_legendre_generating_form (u w : ℝ) (hu : 0 < u) (hw : 0 < w) :
    ((1 + w) / 2) ^ 2 * (1 - 2 * (1 - w) / (1 + w) * (2 * u - 1) + ((1 - w) / (1 + w)) ^ 2) = 1 - (1 - w ^ 2) * u := by
  field_simp
  ring

end FringeZernikePolynomialsAndThePath
